import Mathlib

/-!
# Spin uncoupling in a ²Π molecule: diagonal energies and the two-ladder partition function

A rigid diatomic molecule in a ²Π term (Λ=1, S=½) has the Hamiltonian H = Bs(N²−1) + As·Σ. Here Bs is the rotational constant, As the spin–orbit constant, N=J−S, and Σ=±½ the spin projection on the bond. Angular momenta are in units of ħ, with Ω=1+Σ, x=J+½ and u=x²−1.

For J≥3/2, Hund's case (b) has the states N=x−1 and N=x. In the case (a) basis, the diagonal elements of H are As·Σ + Bs[J(J+1)−Ω²+½].

Let Δ=|As−2Bs| and bb=Bs/Δ. For 4Bs²u≪Δ², the levels form approximately two ladders, ∓Δ/2 + Bs(1∓bb)u. Integrating their Boltzmann factors with weight 4x from x=1 gives the two-ladder partition function (2/y)[exp(ds)/(1−bb) + exp(−ds)/(1+bb)], where y=Bs/(kT) and ds=Δ/(2kT) at temperature T.
-/

open Real

namespace SpinUncouplingInAMoleculeDiagonal

/-- At fixed ds, the derivative of 2[exp(ds)/(1 − bb) + exp(−ds)/(1 + bb)] with respect to bb at bb = 0 is 4 sinh(ds). The differentiated expression is y times the two-ladder partition function. -/
theorem two_ladder_first_order_coefficient (ds : ℝ) (hds : 0 < ds) :
    deriv (fun bb ↦ 2 * (exp ds / (1 - bb) + exp (-ds) / (1 + bb))) 0 = 4 * sinh ds := by
  have hder : HasDerivAt (fun bb ↦ 2 * (exp ds / (1 - bb) + exp (-ds) / (1 + bb))) _ 0 :=
    (((hasDerivAt_const _ (exp ds)).fun_div ((hasDerivAt_id' _).const_sub 1) (by positivity)).fun_add ((hasDerivAt_const _ (exp (-ds))).fun_div ((hasDerivAt_id' _).const_add 1) (by positivity))).const_mul 2
  rw [hder.deriv]
  simp only [Real.sinh_eq, Real.cosh_eq, Real.tanh_eq_sinh_div_cosh]
  field_simp
  ring

/-- The diagonal energy of the case (a) state Ω = 3/2, As/2 + Bs[J(J+1) − 9/4 + 1/2], equals Bs·u + (As − 2Bs)/2. -/
theorem case_a_diagonal_energy_omega_three_halves (x As Bs u : ℝ) (hx : 0 < x) (hBs : 0 < Bs) (eu : u = x ^ 2 - 1) :
    As / 2 + Bs * ((x - 1 / 2) * (x + 1 / 2) - 9 / 4 + 1 / 2) = Bs * u + (As - 2 * Bs) / 2 := by
  subst eu
  ring

/-- The diagonal energy of the case (a) state Ω = 1/2, −As/2 + Bs[J(J+1) − 1/4 + 1/2], equals Bs·u − (As − 2Bs)/2. -/
theorem case_a_diagonal_energy_omega_one_half (x As Bs u : ℝ) (hx : 0 < x) (hBs : 0 < Bs) (eu : u = x ^ 2 - 1) :
    (-As) / 2 + Bs * ((x - 1 / 2) * (x + 1 / 2) - 1 / 4 + 1 / 2) = Bs * u - (As - 2 * Bs) / 2 := by
  subst eu
  ring

end SpinUncouplingInAMoleculeDiagonal
